import Mathlib

/-!
# Energy derivatives of configuration-area formulas in the linear E⊗e model

A doubly degenerate electronic level couples linearly to a doubly degenerate vibration with radial coordinate ρ. With force constant K > 0 and coupling constant G > 0, the adiabatic surfaces are E± = Kρ²/2 ± Gρ. The lower one has its minimum −G²/(2K) at ρ₀ = G/K. For an energy t, measured from the conical intersection, let ν(t) be the sum of the areas of the regions E₋ ≤ t and E₊ ≤ t in the vibrational plane, and put s = √(1 + 2Kt/G²). For −G²/(2K) ≤ t ≤ 0 only an annulus on the lower surface contributes, and ν = 4πρ₀²s. For t ≥ 0 the regions are discs of radii ρ₀(s + 1) and ρ₀(s − 1), and ν = 2πρ₀²(1 + s²) = 2π(G/K)²(2 + 2Kt/G²). The theorems differentiate these two expressions with respect to t, both at t > 0.
-/

open Real

namespace EnergyDerivativesOfConfigurationAreaFormulas

/-- The annulus-area expression 4π(G/K)²s, with s = √(1 + 2Kt/G²), continued to energies t > 0, has the derivative 4π/(Ks) with respect to t there. -/
theorem deriv_annulus_area_formula_at_positive_energy (K G t : ℝ) (hK : 0 < K) (hG : 0 < G) (ht : 0 < t) :
    deriv (fun t ↦ 4 * π * (G / K) ^ 2 * √(1 + 2 * K * t / G ^ 2)) t = 4 * π / (K * √(1 + 2 * K * t / G ^ 2)) := by
  have hder : HasDerivAt (fun t ↦ 4 * π * (G / K) ^ 2 * √(1 + 2 * K * t / G ^ 2)) _ t :=
    (((((hasDerivAt_id' _).const_mul (2 * K)).div_const (G ^ 2)).const_add 1).sqrt (by positivity)).const_mul (4 * π * (G / K) ^ 2)
  rw [hder.deriv]
  field_simp

/-- At energies t > 0, above the conical intersection, the summed area 2π(G/K)²(2 + 2Kt/G²) of the two discs has the constant derivative 4π/K with respect to t. -/
theorem deriv_total_disc_area_eq_const (K G t : ℝ) (hK : 0 < K) (hG : 0 < G) (ht : 0 < t) :
    deriv (fun t ↦ 2 * π * (G / K) ^ 2 * (2 + 2 * K * t / G ^ 2)) t = 4 * π / K := by
  have hder : HasDerivAt (fun t ↦ 2 * π * (G / K) ^ 2 * (2 + 2 * K * t / G ^ 2)) _ t :=
    ((((hasDerivAt_id' _).const_mul (2 * K)).div_const (G ^ 2)).const_add 2).const_mul (2 * π * (G / K) ^ 2)
  rw [hder.deriv]
  field_simp
  ring

end EnergyDerivativesOfConfigurationAreaFormulas
